import Mathlib

/-!
# Write amplification of a flash drive for two reclaimed blocks

A flash drive reclaims a block by copying its valid pages elsewhere and then erasing it. Each programmed page carries either one page of host data or one copied page. The write amplification is the number of pages programmed divided by the number of host pages among them. Two blocks of equal size are reclaimed, and the stock of erased pages is the same before and after, so that as many pages are programmed as are erased.

n is the number of pages per block, and v1 and v2 are the numbers of valid pages in the two reclaimed blocks. Where the valid fractions of the two blocks are written as w − d and w + d, w is their mean and d is half their difference.
-/

open Real

namespace WriteAmplificationOfAFlashDrive

/-- The 2n pages programmed, divided by the host pages among them, equal the reciprocal of one minus the mean valid fraction of the two blocks. -/
theorem write_amplification_eq_one_div_one_sub_mean_valid_fraction (v1 v2 n : ℝ) (hv1 : 0 < v1) (hv2 : 0 < v2) (hn : 0 < n) (hne : n - v1 + (n - v2) ≠ 0)
    (hne1 : 1 - (v1 / n + v2 / n) / 2 ≠ 0) :
    2 * n / (n - v1 + (n - v2)) = 1 / (1 - (v1 / n + v2 / n) / 2) := by
  grind

/-- The plain mean of the separate write amplifications for valid fractions w − d and w + d is (1 − w)/((1 − w)² − d²). -/
theorem mean_of_separate_write_amplifications (w d : ℝ) (hw : 0 < w) (hd : 0 < d) (hne : 1 - w + d ≠ 0) (hne1 : 1 - w - d ≠ 0)
    (hne2 : (1 - w) ^ 2 - d ^ 2 ≠ 0) :
    (1 / (1 - w + d) + 1 / (1 - w - d)) / 2 = (1 - w) / ((1 - w) ^ 2 - d ^ 2) := by
  field_simp
  ring

end WriteAmplificationOfAFlashDrive
